import Mathlib

/-!
# Two elastic fins drawn together by a liquid: suction and tip displacement

Two identical parallel fins of height H, clamped at their feet, bend symmetrically toward each other with small slopes. Each has bending rigidity Ds; their unloaded gap is ds. Incompressible liquid of volume Vs fills the gap to height hs. Quantities are per unit length; gravity, the meniscus cap's volume and changes in meniscus energy are neglected.

The shape of least bending energy gives the pair the energy 5·Ds·(hs·ds − Vs)²/hs⁵. The wetting energy depends only on hs, so the suction is minus the derivative of this bending energy with respect to Vs at fixed hs. With the squeezed fraction ss = 1 − Vs/(hs·ds), the gap at the meniscus is ds·(1 − 5·ss/2).

In this shape, a fin deflected by u at the meniscus has slope 4u/(3·hs) there and is straight above it. The wetted fraction of the height is et = hs/H.
-/

open Real

namespace TwoElasticFinsDrawnTogetherBy

/-- For positive hs, Ds, ds and ss, the suction at the volume hs·ds·(1 − ss), multiplied by the gap ds·(1 − 5·ss/2) at the meniscus, equals (Ds·ds²/hs⁴)·(10·ss − 25·ss²). -/
theorem suction_times_meniscus_gap (hs Ds ds ss : ℝ) (hhs : 0 < hs) (hDs : 0 < Ds) (hds : 0 < ds) (hss : 0 < ss) :
    (-deriv (fun Vs ↦ 5 * Ds * (hs * ds - Vs) ^ 2 / hs ^ 5) (hs * ds * (1 - ss))) * ds * (1 - 5 * ss / 2) = Ds * ds ^ 2 / hs ^ 4 * (10 * ss - 25 * ss ^ 2) := by
  have hder : HasDerivAt (fun Vs ↦ 5 * Ds * (hs * ds - Vs) ^ 2 / hs ^ 5) _ (hs * ds * (1 - ss)) :=
    ((((hasDerivAt_id' _).const_sub (hs * ds)).fun_pow 2).const_mul (5 * Ds)).div_const (hs ^ 5)
  rw [hder.deriv]
  field_simp
  ring

/-- For et > 0, the deflection at the meniscus and the contribution of the straight dry part, which are 1 and 4·(1 − et)/(3·et) in units of u, add up to the tip displacement (4 − et)/(3·et) in the same units. -/
theorem tip_to_meniscus_deflection_ratio (et : ℝ) (het : 0 < et) :
    1 + (1 - et) * 4 / (3 * et) = (4 - et) / (3 * et) := by
  field_simp
  ring

end TwoElasticFinsDrawnTogetherBy
